import Mathlib

/-!
# Surface exchange conditions for vacancies diffusing in a wafer

In a slab at constant temperature, the vacancy excess u = C − C* over equilibrium diffuses by Fick's law, without interior sources or sinks. Each face carries the outward flux kk·u. Here kk is the surface exchange velocity, dd the vacancy diffusivity and aa the half thickness; b = kk·aa/dd is the Biot number.

In the first two theorems, x is the position from the midplane in units of aa, so the faces are at x = ±1. An exponentially decaying mode has the profile φ(x) = A1·cos(zx) + A2·sin(zx), where z is the wave number times aa and A1, A2 are amplitudes.

In the third, x is the unscaled position, and U(x) = (aa² − x²)/(2·dd) + aa/kk is the time integral of the excess per unit uniform initial excess. The theorems take z, b, A1, A2, aa, dd and kk positive.
-/

open Real

namespace SurfaceExchangeConditionsForVacanciesDiffusing

/-- At the face x = 1, the scaled outward diffusive flux of the mode minus its surface exchange flux, −φ′(1) − b·φ(1), equals A1·(z sin z − b cos z) − A2·(z cos z + b sin z). -/
theorem mode_boundary_residual_at_right_face (z b A1 A2 : ℝ) (hz : 0 < z) (hb : 0 < b) (hA1 : 0 < A1) (hA2 : 0 < A2) :
    (-deriv (fun x ↦ A1 * cos (z * x) + A2 * sin (z * x)) 1) - b * (A1 * cos (z * 1) + A2 * sin (z * 1)) = A1 * (z * sin z - b * cos z) - A2 * (z * cos z + b * sin z) := by
  have hder : HasDerivAt (fun x ↦ A1 * cos (z * x) + A2 * sin (z * x)) _ 1 :=
    (((hasDerivAt_id' _).const_mul z).cos.const_mul A1).fun_add (((hasDerivAt_id' _).const_mul z).sin.const_mul A2)
  rw [hder.deriv]
  ring

/-- At the face x = −1, the scaled outward diffusive flux of the mode minus its surface exchange flux, φ′(−1) − b·φ(−1), equals A1·(z sin z − b cos z) + A2·(z cos z + b sin z). -/
theorem mode_boundary_residual_at_left_face (z b A1 A2 : ℝ) (hz : 0 < z) (hb : 0 < b) (hA1 : 0 < A1) (hA2 : 0 < A2) :
    deriv (fun x ↦ A1 * cos (z * x) + A2 * sin (z * x)) (-1) - b * (A1 * cos (z * (-1)) + A2 * sin (z * (-1))) = A1 * (z * sin z - b * cos z) + A2 * (z * cos z + b * sin z) := by
  have hder : HasDerivAt (fun x ↦ A1 * cos (z * x) + A2 * sin (z * x)) _ (-1) :=
    (((hasDerivAt_id' _).const_mul z).cos.const_mul A1).fun_add (((hasDerivAt_id' _).const_mul z).sin.const_mul A2)
  rw [hder.deriv]
  simp
  ring

/-- The parabolic profile U satisfies the surface exchange condition at the face x = aa: −dd·U′(aa) = kk·U(aa). -/
theorem time_integrated_profile_satisfies_exchange_condition_at_right_face (aa dd kk : ℝ) (haa : 0 < aa) (hdd : 0 < dd) (hkk : 0 < kk) :
    (-dd) * deriv (fun x ↦ (aa ^ 2 - x ^ 2) / (2 * dd) + aa / kk) aa = kk * ((aa ^ 2 - aa ^ 2) / (2 * dd) + aa / kk) := by
  have hder : HasDerivAt (fun x ↦ (aa ^ 2 - x ^ 2) / (2 * dd) + aa / kk) _ aa :=
    ((((hasDerivAt_id' _).fun_pow 2).const_sub (aa ^ 2)).div_const (2 * dd)).add_const (aa / kk)
  rw [hder.deriv]
  field_simp
  ring

end SurfaceExchangeConditionsForVacanciesDiffusing
